import Mathlib

/-!
# Wall collisions of free electrons in a small metal sphere

Free electrons in a small metal sphere feel a uniform field and leave the wall with the equilibrium distribution. On a straight path, x is the distance travelled since the wall, v the speed, s the relaxation rate (real here, as in a static field) and gsol the deviation from equilibrium. Cs is the source term e𝐄·𝐯 f₀′, with f₀′ the energy derivative of the equilibrium distribution.

For absorption in an oscillating field, r is the sphere's radius, kf the Fermi wave number, hb the reduced Planck constant, ms the electron mass, es the elementary charge, w the angular frequency and Ef the field amplitude. P1 is the power absorbed per area of a flat hard wall in a normal field, taken in the limit of photon energy far below the Fermi energy. Each surface element is treated as such a wall. The Drude absorption is taken for w far above the collision rate.
-/

open Real

namespace WallCollisionsOfFreeElectronsIn

/-- The deviation gsol = (Cs/s)(1 − exp(−s·x/v)) satisfies the linearised Boltzmann equation along a straight path, s·g + v·dg/dx = Cs. -/
theorem path_solution_satisfies_relaxation_equation (x s v Cs gsol : ℝ) (hx : 0 < x) (hs : 0 < s) (hv : 0 < v) (hCs : 0 < Cs)
    (egsol : gsol = Cs / s * (1 - exp ((-s) * x / v))) :
    s * gsol + v * deriv (fun x ↦ Cs / s * (1 - exp ((-s) * x / v))) x = Cs := by
  subst egsol
  have hder : HasDerivAt (fun x ↦ Cs / s * (1 - exp ((-s) * x / v))) _ x :=
    ((((hasDerivAt_id' _).const_mul (-s)).div_const v).exp.const_sub 1).const_mul (Cs / s)
  rw [hder.deriv]
  field_simp
  ring

/-- The power absorbed by the sphere's wall, one third of the surface area times P1, divided by the Drude absorption per unit collision rate equals 3v_F/(4r). Here v_F = hb·kf/ms is the Fermi speed, and the electron density is kf³/(3π²). -/
theorem wall_collision_rate_from_absorbed_power (r kf hb ms w es Ef P1 : ℝ) (hr : 0 < r) (hkf : 0 < kf) (hhb : 0 < hb) (hms : 0 < ms)
    (hw : 0 < w) (hes : 0 < es) (hEf : 0 < Ef)
    (eP1 : P1 = hb * kf ^ 4 * es ^ 2 * Ef ^ 2 / (8 * π ^ 2 * ms ^ 2 * w ^ 2)) :
    4 * π * r ^ 2 / 3 * P1 / (4 * π * r ^ 3 / 3 * (kf ^ 3 / (3 * π ^ 2)) * es ^ 2 * Ef ^ 2 / (2 * ms * w ^ 2)) = 3 * (hb * kf / ms) / (4 * r) := by
  subst eP1
  field_simp
  ring

end WallCollisionsOfFreeElectronsIn
